import Mathlib

/-!
# Screened interaction in a two-dimensional electron gas with a static local-field factor

Electrons of band mass m, with g flavours and Fermi wavenumber k_F, move in a plane at zero temperature (ħ = 1). They interact through v = e²/(2ε₀κq), with wavenumber q and background dielectric constant κ. The density response is assumed to be chifull = χ₀/[1 − v(1 − Gs)χ₀]. Here χ₀ is the free-electron response, negative at imaginary frequency, and Gs is a frequency-independent local-field factor, held fixed when χ₀ varies. Wet = v/[1 − v(1 − Gs)χ₀] is the interaction between an electron and a test charge. The correlation energy is proportional to the integral of ln[1 − v(1 − Gs)χ₀]/(1 − Gs) + vχ₀ over wavevector and frequency.

In the theorems containing v, X = −χ₀. In the theorem containing aa, X = −χ₀/N₀ instead, with N₀ = gm/(2π), z = q/(2k_F) and aa = gme²/(8πε₀κk_F), so that N₀·Wet = aa/[z + aa(1 − Gs)X].
-/

open Real

namespace ScreenedInteractionInATwoDimensional

/-- With X = −χ₀, minus the X-derivative of the correlation-energy integrand, that is, its derivative with respect to χ₀ at fixed v and Gs, equals v − Wet. -/
theorem correlation_integrand_derivative_eq_bare_minus_screened (v X Gs Wet : ℝ) (hv : 0 < v) (hX : 0 < X) (hGs : 0 < Gs)
    (hne : 1 + v * (1 - Gs) * X ≠ 0) (hne1 : 1 - Gs ≠ 0)
    (eWet : Wet = v / (1 + v * (1 - Gs) * X)) :
    -deriv (fun X ↦ log (1 + v * (1 - Gs) * X) / (1 - Gs) - v * X) X = (-Wet) + v := by
  subst eWet
  have hder : HasDerivAt (fun X ↦ log (1 + v * (1 - Gs) * X) / (1 - Gs) - v * X) _ X :=
    (((((hasDerivAt_id' _).const_mul (v * (1 - Gs))).const_add 1).log hne).div_const (1 - Gs)).fun_sub ((hasDerivAt_id' _).const_mul v)
  rw [hder.deriv]
  field_simp
  ring

/-- The bare potential v of a test charge plus the potential of the induced density chifull·v, acting through v(1 − Gs), equals the electron–test-charge interaction Wet. -/
theorem bare_plus_induced_potential_eq_electron_test_charge_interaction (v X Gs Wet chifull : ℝ) (hv : 0 < v) (hX : 0 < X) (hGs : 0 < Gs)
    (hne : 1 + v * (1 - Gs) * X ≠ 0) (eWet : Wet = v / (1 + v * (1 - Gs) * X))
    (echifull : chifull = (-X) / (1 + v * (1 - Gs) * X)) :
    v + v * (1 - Gs) * chifull * v = Wet := by
  subst echifull eWet
  field_simp
  ring

/-- At fixed z, aa and Gs, the derivative of the dimensionless screened interaction w = aa/[z + aa(1 − Gs)X] with respect to X = −χ₀/N₀ is −(1 − Gs)w². -/
theorem dimensionless_screened_interaction_derivative (X aa z Gs : ℝ) (hX : 0 < X) (haa : 0 < aa) (hz : 0 < z) (hGs : 0 < Gs)
    (hne : z + aa * (1 - Gs) * X ≠ 0) :
    deriv (fun X ↦ aa / (z + aa * (1 - Gs) * X)) X = (-(1 - Gs)) * (aa / (z + aa * (1 - Gs) * X)) ^ 2 := by
  have hder : HasDerivAt (fun X ↦ aa / (z + aa * (1 - Gs) * X)) _ X :=
    (hasDerivAt_const _ aa).fun_div (((hasDerivAt_id' _).const_mul (aa * (1 - Gs))).const_add z) hne
  rw [hder.deriv]
  field_simp
  ring

end ScreenedInteractionInATwoDimensional
